import Mathlib

/-!
# Precession of a classical spin in an Ising chain

A chain of spins 1/2, modelling Yb⁺ ions, evolves under H = Σ_(j<k) Jⱼₖ σⱼᶻσₖᶻ with constant couplings Jⱼₖ. The discrete truncated Wigner method replaces the Pauli matrices in the Heisenberg equations by the components of classical vectors sⱼ. Every sᶻ is conserved, so spin j feels the constant field Bⱼ = Σ_(k≠j) Jⱼₖ sₖᶻ and obeys dsⱼˣ/dt = −2Bⱼsⱼʸ/ħ and dsⱼʸ/dt = 2Bⱼsⱼˣ/ħ. The theorems check that a uniform rotation about z solves these two equations.

Bf is Bⱼ, an energy, and tau is t/ħ, so the rotation angle is 2·Bf·tau. Derivatives are taken with respect to tau. x0 and y0 are the initial components sⱼˣ(0) and sⱼʸ(0), and xt and yt are the x and y components of the rotated vector at time t.
-/

open Real

namespace PrecessionOfAClassicalSpinIn

/-- For a spin vector rotated about z by the angle 2·Bf·tau, the derivative of the x component with respect to tau is −2·Bf times the y component yt. -/
theorem rotating_spin_solves_x_precession_equation (Bf tau x0 y0 yt : ℝ) (eyt : yt = x0 * sin (2 * Bf * tau) + y0 * cos (2 * Bf * tau)) :
    deriv (fun tau ↦ x0 * cos (2 * Bf * tau) - y0 * sin (2 * Bf * tau)) tau = (-2) * Bf * yt := by
  subst eyt
  have hder : HasDerivAt (fun tau ↦ x0 * cos (2 * Bf * tau) - y0 * sin (2 * Bf * tau)) _ tau :=
    (((hasDerivAt_id' _).const_mul (2 * Bf)).cos.const_mul x0).fun_sub (((hasDerivAt_id' _).const_mul (2 * Bf)).sin.const_mul y0)
  rw [hder.deriv]
  ring

/-- For a spin vector rotated about z by the angle 2·Bf·tau, the derivative of the y component with respect to tau is 2·Bf times the x component xt. -/
theorem rotating_spin_solves_y_precession_equation (Bf tau x0 y0 xt : ℝ) (ext : xt = x0 * cos (2 * Bf * tau) - y0 * sin (2 * Bf * tau)) :
    deriv (fun tau ↦ x0 * sin (2 * Bf * tau) + y0 * cos (2 * Bf * tau)) tau = 2 * Bf * xt := by
  subst ext
  have hder : HasDerivAt (fun tau ↦ x0 * sin (2 * Bf * tau) + y0 * cos (2 * Bf * tau)) _ tau :=
    (((hasDerivAt_id' _).const_mul (2 * Bf)).sin.const_mul x0).fun_add (((hasDerivAt_id' _).const_mul (2 * Bf)).cos.const_mul y0)
  rw [hder.deriv]
  ring

end PrecessionOfAClassicalSpinIn
